import Mathlib

/-!
# Ripple onset at a crystallisation front

A flat, sharp crystallisation front moves at speed v through a wide amorphous film without heat loss, releasing latent heat. Its speed follows v₀·exp(−uu/T), with T the local front temperature and uu the activation energy divided by Boltzmann's constant. Both phases have the same constant heat capacity and diffusivity D. X0 and X1 are the absolute temperatures far ahead of and behind the flat front, and Z = uu·(X1 − X0)/X1². Ripples first appear at Z = 4.

For ripples, the units are D/v for length, D/v² for time and X1 − X0 for temperature rise above X0. A ripple of wavenumber q has growth rate sg, and Kq = 1 + 4q². At a crest, the front is displaced from x = 0 to x = ep, and the temperature rise ahead is exp(−x) + ep·aa·exp(−pp·x).
-/

open Real

namespace RippleOnsetAtACrystallisationFront

/-- The temperature rise on the amorphous side, taken at the displaced front x = ep, has derivative aa − 1 with respect to ep at ep = 0. -/
theorem front_temperature_first_order_in_displacement (aa pp : ℝ) (haa : 0 < aa) (hpp : 0 < pp) :
    deriv (fun ep ↦ exp (-ep) + ep * aa * exp ((-pp) * ep)) 0 = aa - 1 := by
  have hder : HasDerivAt (fun ep ↦ exp (-ep) + ep * aa * exp ((-pp) * ep)) _ 0 :=
    (hasDerivAt_id' _).fun_neg.exp.fun_add (((hasDerivAt_id' _).mul_const aa).fun_mul ((hasDerivAt_id' _).const_mul (-pp)).exp)
  rw [hder.deriv]
  simp
  ring

/-- Squaring the dispersion relation √(Kq + 4·sg) = Z·(2·sg + 1)/(2·sg + Z) and clearing the denominator gives two sides whose difference is four times a cubic in the growth rate sg. -/
theorem squared_dispersion_relation_eq_cubic (sg Z Kq : ℝ) (hsg : 0 < sg) (hZ : 0 < Z) (hKq : 0 < Kq) :
    (Kq + 4 * sg) * (2 * sg + Z) ^ 2 - Z ^ 2 * (2 * sg + 1) ^ 2 = 4 * (4 * sg ^ 3 + (Kq + 4 * Z - Z ^ 2) * sg ^ 2 + Kq * Z * sg + Z ^ 2 * (Kq - 1) / 4) := by
  ring

/-- For the cubic in the growth rate, the product of the two middle coefficients minus the product of the two outer ones equals Z times the quadratic Kq² − Z·(Z − 3)·Kq + Z. -/
theorem routh_hurwitz_combination_factors (Z Kq : ℝ) (hZ : 0 < Z) (hKq : 0 < Kq) :
    (Kq + 4 * Z - Z ^ 2) * Kq * Z - Z ^ 2 * (Kq - 1) = Z * (Kq ^ 2 - Z * (Z - 3) * Kq + Z) := by
  ring

/-- The discriminant of the stability quadratic Kq² − Z·(Z − 3)·Kq + Z, taken in Kq, equals Z·(Z − 4)·(Z − 1)². -/
theorem stability_quadratic_discriminant (Z : ℝ) (hZ : 0 < Z) :
    (Z * (Z - 3)) ^ 2 - 4 * Z = Z * (Z - 4) * (Z - 1) ^ 2 := by
  ring

/-- The activation energy at ripple onset is proportional to X1²/(X1 − X0). The logarithm of this expression has derivative 2/X1 − 1/(X1 − X0) with respect to the temperature X1 behind the front, at fixed X0. -/
theorem log_activation_energy_deriv_rear_temperature (X1 X0 : ℝ) (hX1 : 0 < X1) (hX0 : 0 < X0) (hne : X1 - X0 ≠ 0) :
    deriv (fun X1 ↦ log (X1 ^ 2 / (X1 - X0))) X1 = 2 / X1 - 1 / (X1 - X0) := by
  have hder : HasDerivAt (fun X1 ↦ log (X1 ^ 2 / (X1 - X0))) _ X1 :=
    (((hasDerivAt_id' _).fun_pow 2).fun_div ((hasDerivAt_id' _).sub_const X0) hne).log (by positivity)
  rw [hder.deriv]
  field_simp
  ring

/-- The logarithm of the same expression, X1²/(X1 − X0), has derivative 1/(X1 − X0) with respect to the base temperature X0, at fixed X1. -/
theorem log_activation_energy_deriv_base_temperature (X1 X0 : ℝ) (hX1 : 0 < X1) (hX0 : 0 < X0) (hne : X1 - X0 ≠ 0) :
    deriv (fun X0 ↦ log (X1 ^ 2 / (X1 - X0))) X0 = 1 / (X1 - X0) := by
  have hder : HasDerivAt (fun X0 ↦ log (X1 ^ 2 / (X1 - X0))) _ X0 :=
    ((hasDerivAt_const _ (X1 ^ 2)).fun_div ((hasDerivAt_id' _).const_sub X1) hne).log (by positivity)
  rw [hder.deriv]
  field_simp
  ring

/-- At ripple onset, ln(v₀/v) is 4·X1/(X1 − X0). The derivative of this expression with respect to the temperature X1 behind the front, at fixed X0, is −4·X0/(X1 − X0)². -/
theorem log_prefactor_ratio_deriv_rear_temperature (X1 X0 : ℝ) (hX1 : 0 < X1) (hX0 : 0 < X0) (hne : X1 - X0 ≠ 0) (hne1 : (X1 - X0) ^ 2 ≠ 0) :
    deriv (fun X1 ↦ 4 * X1 / (X1 - X0)) X1 = (-4) * X0 / (X1 - X0) ^ 2 := by
  have hder : HasDerivAt (fun X1 ↦ 4 * X1 / (X1 - X0)) _ X1 :=
    ((hasDerivAt_id' _).const_mul 4).fun_div ((hasDerivAt_id' _).sub_const X0) hne
  rw [hder.deriv]
  ring

/-- The onset expression for ln(v₀/v), 4·X1/(X1 − X0), has derivative 4·X1/(X1 − X0)² with respect to the base temperature X0, at fixed X1. -/
theorem log_prefactor_ratio_deriv_base_temperature (X1 X0 : ℝ) (hX1 : 0 < X1) (hX0 : 0 < X0) (hne : X1 - X0 ≠ 0) (hne1 : (X1 - X0) ^ 2 ≠ 0) :
    deriv (fun X0 ↦ 4 * X1 / (X1 - X0)) X0 = 4 * X1 / (X1 - X0) ^ 2 := by
  have hder : HasDerivAt (fun X0 ↦ 4 * X1 / (X1 - X0)) _ X0 :=
    (hasDerivAt_const _ (4 * X1)).fun_div ((hasDerivAt_id' _).const_sub X1) hne
  rw [hder.deriv]
  ring

end RippleOnsetAtACrystallisationFront
